import Mathlib

/-!
# Damage beneath a steadily etched crystal surface

A planar crystal surface is etched away at constant speed v. At depth x below the moving surface, defects are generated at the rate G·exp(−x/b) per volume, where G is the generation rate per volume at the surface and b is the decay length of the generation with depth. Defects anneal at the rate k per defect and do not diffuse. The crystal is undamaged when etching starts, and t is the time since then. The damage density is the number of defects per volume: nst = G·exp(−x/b)/(k + v/b) is its steady value at depth x, and ntr = nst·(1 − exp(−(k + v/b)·t)) is its value at depth x and time t.
-/

open Real

namespace DamageBeneathASteadilyEtchedCrystal

/-- For the steady damage profile, −v times the derivative of the density with respect to depth equals the generation rate minus the annealing rate. -/
theorem steady_damage_profile_satisfies_balance (G b k v x nst : ℝ) (hG : 0 < G) (hb : 0 < b) (hk : 0 < k) (hv : 0 < v) (hx : 0 < x)
    (enst : nst = G * exp ((-x) / b) / (k + v / b)) :
    (-v) * deriv (fun x ↦ G * exp ((-x) / b) / (k + v / b)) x = G * exp ((-x) / b) - k * nst := by
  subst enst
  have hder : HasDerivAt (fun x ↦ G * exp ((-x) / b) / (k + v / b)) _ x :=
    (((hasDerivAt_id' _).fun_neg.div_const b).exp.const_mul G).div_const (k + v / b)
  rw [hder.deriv]
  field_simp
  ring

/-- For the time-dependent damage profile, the time derivative of the density at fixed depth minus v times its depth derivative equals the generation rate minus the annealing rate. -/
theorem transient_damage_profile_satisfies_balance (G b k v x t nst ntr : ℝ) (hG : 0 < G) (hb : 0 < b) (hk : 0 < k) (hv : 0 < v)
    (hx : 0 < x) (ht : 0 < t) (enst : nst = G * exp ((-x) / b) / (k + v / b))
    (entr : ntr = nst * (1 - exp ((-(k + v / b)) * t))) :
    deriv (fun t ↦ G * exp ((-x) / b) / (k + v / b) * (1 - exp ((-(k + v / b)) * t))) t - v * deriv (fun x ↦ G * exp ((-x) / b) / (k + v / b) * (1 - exp ((-(k + v / b)) * t))) x = G * exp ((-x) / b) - k * ntr := by
  subst entr enst
  have hder1 : HasDerivAt (fun t ↦ G * exp ((-x) / b) / (k + v / b) * (1 - exp ((-(k + v / b)) * t))) _ t :=
    (((hasDerivAt_id' _).const_mul (-(k + v / b))).exp.const_sub 1).const_mul (G * exp ((-x) / b) / (k + v / b))
  have hder2 : HasDerivAt (fun x ↦ G * exp ((-x) / b) / (k + v / b) * (1 - exp ((-(k + v / b)) * t))) _ x :=
    ((((hasDerivAt_id' _).fun_neg.div_const b).exp.const_mul G).div_const (k + v / b)).mul_const (1 - exp ((-(k + v / b)) * t))
  rw [hder1.deriv, hder2.deriv]
  field_simp
  ring

end DamageBeneathASteadilyEtchedCrystal
